import Mathlib

/-!
# Water vapour pressure in a closed cavity next to a polymer

A closed cavity of volume Vc lies against a polymer of volume Vp. Both volumes and the total amount of water are fixed. The water is in equilibrium between the two at the absolute temperatures Ta and Tb, without liquid. The vapour is an ideal gas, and the dissolved concentration is solubility times vapour pressure, with solubilities Sa at Ta and Sb at Tb. Rg is the gas constant.

In the molecular picture, the water molecules are independent and classical. Their one-molecule partition functions per unit volume are fa and fb in the cavity and ga and gb in the polymer, at Ta and Tb respectively. Nn is the number of water molecules times the Boltzmann constant.

For the saturation curve, Tx is the absolute temperature and Lx the constant molar enthalpy of vaporisation; the logarithm of the saturation pressure is −Lx/(Rg·Tx) plus a constant.
-/

open Real

namespace WaterVapourPressureInAClosed

/-- The temperature Ta times the derivative of Nn·ln(Vc·fa + Vp·ga) with respect to the cavity volume, which is the vapour pressure at Ta, equals Nn·Ta·fa/(Vc·fa + Vp·ga). -/
theorem vapour_pressure_from_volume_derivative (Vc Vp Ta fa ga Nn : ℝ) (hVc : 0 < Vc) (hVp : 0 < Vp) (hTa : 0 < Ta) (hfa : 0 < fa)
    (hga : 0 < ga) (hNn : 0 < Nn) :
    Ta * deriv (fun Vc ↦ Nn * log (Vc * fa + Vp * ga)) Vc = Nn * Ta * fa / (Vc * fa + Vp * ga) := by
  have hder : HasDerivAt (fun Vc ↦ Nn * log (Vc * fa + Vp * ga)) _ Vc :=
    ((((hasDerivAt_id' _).mul_const fa).add_const (Vp * ga)).log (by positivity)).const_mul Nn
  rw [hder.deriv]
  ring

/-- The ratio of the vapour pressure at Tb to that at Ta, with both pressures obtained from volume derivatives, equals (Vc/(Rg·Ta) + Sa·Vp)/(Vc/(Rg·Tb) + Sb·Vp). Here the solubilities are Sa = ga/(fa·Rg·Ta) and Sb = gb/(fb·Rg·Tb). -/
theorem pressure_ratio_from_partition_functions (Vc Vp Ta Tb Rg fa fb ga gb : ℝ) (hVc : 0 < Vc) (hVp : 0 < Vp) (hTa : 0 < Ta)
    (hTb : 0 < Tb) (hRg : 0 < Rg) (hfa : 0 < fa) (hfb : 0 < fb) (hga : 0 < ga) (hgb : 0 < gb)
    (hne : Ta * deriv (fun Vc ↦ log (Vc * fa + Vp * ga)) Vc ≠ 0) :
    Tb * deriv (fun Vc ↦ log (Vc * fb + Vp * gb)) Vc / (Ta * deriv (fun Vc ↦ log (Vc * fa + Vp * ga)) Vc) = (Vc / (Rg * Ta) + ga / (fa * Rg * Ta) * Vp) / (Vc / (Rg * Tb) + gb / (fb * Rg * Tb) * Vp) := by
  have hder1 : HasDerivAt (fun Vc ↦ log (Vc * fb + Vp * gb)) _ Vc :=
    (((hasDerivAt_id' _).mul_const fb).add_const (Vp * gb)).log (by positivity)
  have hder2 : HasDerivAt (fun Vc ↦ log (Vc * fa + Vp * ga)) _ Vc :=
    (((hasDerivAt_id' _).mul_const fa).add_const (Vp * ga)).log (by positivity)
  rw [hder1.deriv, hder2.deriv]
  field_simp

/-- The ratio of the vapour pressure at Tb to that at Ta is a weighted mean of the temperature ratio Tb/Ta and the solubility ratio Sa/Sb. The weight of Tb/Ta is Vc/(Vc + Rg·Tb·Sb·Vp), the fraction of the water that is in the cavity at Tb. -/
theorem pressure_ratio_as_weighted_mean (Vc Vp Ta Tb Sa Sb Rg : ℝ) (hVc : 0 < Vc) (hVp : 0 < Vp) (hTa : 0 < Ta) (hTb : 0 < Tb)
    (hSa : 0 < Sa) (hSb : 0 < Sb) (hRg : 0 < Rg) :
    (Vc / (Rg * Ta) + Sa * Vp) / (Vc / (Rg * Tb) + Sb * Vp) = Vc / (Vc + Rg * Tb * Sb * Vp) * Tb / Ta + (1 - Vc / (Vc + Rg * Tb * Sb * Vp)) * Sa / Sb := by
  field_simp
  ring

/-- The ratio of the vapour pressure at Tb to that at Ta, divided by the solubility ratio Sa/Sb, equals (1 + Vc/(Ka·Vp))/(1 + Vc/(Kb·Vp)). Here Ka = Rg·Ta·Sa and Kb = Rg·Tb·Sb are the partition coefficients at the two temperatures. -/
theorem pressure_ratio_divided_by_solubility_ratio (Vc Vp Ta Tb Sa Sb Rg : ℝ) (hVc : 0 < Vc) (hVp : 0 < Vp) (hTa : 0 < Ta) (hTb : 0 < Tb)
    (hSa : 0 < Sa) (hSb : 0 < Sb) (hRg : 0 < Rg) :
    (Vc / (Rg * Ta) + Sa * Vp) / (Vc / (Rg * Tb) + Sb * Vp) * Sb / Sa = (1 + Vc / (Rg * Ta * Sa * Vp)) / (1 + Vc / (Rg * Tb * Sb * Vp)) := by
  field_simp
  ring

/-- The logarithm of saturation pressure divided by temperature, written without its constant as −Lx/(Rg·Tx) − ln Tx, has the derivative (Lx/(Rg·Tx) − 1)/Tx with respect to temperature. -/
theorem temperature_derivative_of_log_saturation_pressure_over_temperature (Rg Tx Lx : ℝ) (hRg : 0 < Rg) (hTx : 0 < Tx) (hLx : 0 < Lx) :
    deriv (fun Tx ↦ (-Lx) / (Rg * Tx) - log Tx) Tx = (Lx / (Rg * Tx) - 1) / Tx := by
  have hder : HasDerivAt (fun Tx ↦ (-Lx) / (Rg * Tx) - log Tx) _ Tx :=
    ((hasDerivAt_const _ (-Lx)).fun_div ((hasDerivAt_id' _).const_mul Rg) (by positivity)).fun_sub ((hasDerivAt_id' _).log (by positivity))
  rw [hder.deriv]
  field_simp
  ring

end WaterVapourPressureInAClosed
